import Mathlib

/-!
# Kinetic energy of the stretches of a symmetric collinear A–B–A system

Three atoms A, B, A move classically on a line, at positions x₁ < x₂ < x₃, with bond lengths r₁ = x₂ − x₁ and r₂ = x₃ − x₂. Each end atom has mass ma, the central atom has mass mb, both positive, and mt = 2·ma + mb is the total mass. The time derivatives of the bond lengths are v1 = dr₁/dt and v2 = dr₂/dt, and vX is the centre-of-mass velocity. Atom B then has velocity u2 = vX − ma·(v2 − v1)/mt, and the end atoms have velocities u2 − v1 and u2 + v2. The coefficients k11 and k12 are the diagonal and off-diagonal elements of the kinetic-energy matrix in the bond lengths. In the antisymmetric stretch (v1 = −v2) with the centre of mass at rest, the three atomic velocities are proportional to (−mb, 2·ma, −mb).
-/

open Real

namespace KineticEnergyOfTheStretchesOf

/-- The kinetic energy of the three atoms equals the centre-of-mass term mt·vX²/2 plus the internal term k11·(v1² + v2²)/2 + k12·v1·v2, where k11 = ma·(ma + mb)/mt and k12 = ma²/mt. -/
theorem kinetic_energy_splits_into_centre_of_mass_and_stretch_parts (ma mb v1 v2 vX mt k11 k12 u2 : ℝ) (hma : 0 < ma) (hmb : 0 < mb) (emt : mt = 2 * ma + mb)
    (ek11 : k11 = ma * (ma + mb) / mt) (ek12 : k12 = ma ^ 2 / mt)
    (eu2 : u2 = vX - ma * (v2 - v1) / mt) :
    ma * (u2 - v1) ^ 2 / 2 + mb * u2 ^ 2 / 2 + ma * (u2 + v2) ^ 2 / 2 = mt * vX ^ 2 / 2 + k11 * (v1 ^ 2 + v2 ^ 2) / 2 + k12 * v1 * v2 := by
  subst eu2 ek12 ek11 emt
  field_simp
  ring

/-- With atomic velocities proportional to (−mb, 2·ma, −mb), as in the antisymmetric stretch, the fraction of the kinetic energy carried by the central atom B equals 2·ma/(2·ma + mb). -/
theorem central_atom_kinetic_energy_share_in_antisymmetric_stretch (ma mb : ℝ) (hma : 0 < ma) (hmb : 0 < mb) :
    mb * (2 * ma) ^ 2 / (mb * (2 * ma) ^ 2 + 2 * ma * mb ^ 2) = 2 * ma / (2 * ma + mb) := by
  field_simp

end KineticEnergyOfTheStretchesOf
